import Mathlib

/-!
# Pseudo-temperature and energy temperature in a two-group phonon model

A spatially uniform crystal has an acoustic and an optical group of phonon modes, each with a single frequency and a fixed lifetime. Phonons exchange energy only with one another, and their collisions are described by a relaxation-time model.

For a single mode, w is the energy ħω, k the Boltzmann constant and t the absolute temperature; the equilibrium occupation is 1/(exp(w/(k t)) − 1).

For the acoustic and optical groups respectively, ca and co are the heat capacities at the reference temperature, ea and eo the excess energies over equilibrium at that temperature, all per primitive cell, and ta and tb the lifetimes. To first order, the pseudo-temperature, which makes the collision term conserve energy, lies (ea/ta + eo/tb)/(ca/ta + co/tb) above the reference. The energy temperature, at which an equilibrium crystal holds the same energy, lies (ea + eo)/(ca + co) above it.
-/

open Real

namespace PseudoTemperatureAndEnergyTemperatureIn

/-- The heat capacity of one phonon mode, its energy w times the temperature derivative of its Bose occupation, equals k x² eˣ/(eˣ − 1)² with x = w/(k t). -/
theorem mode_heat_capacity_from_bose_occupation (w k t : ℝ) (hw : 0 < w) (hk : 0 < k) (ht : 0 < t) (hne : exp (w / (k * t)) - 1 ≠ 0)
    (hne1 : (exp (w / (k * t)) - 1) ^ 2 ≠ 0) :
    w * deriv (fun t ↦ 1 / (exp (w / (k * t)) - 1)) t = k * (w / (k * t)) ^ 2 * exp (w / (k * t)) / (exp (w / (k * t)) - 1) ^ 2 := by
  have hder : HasDerivAt (fun t ↦ 1 / (exp (w / (k * t)) - 1)) _ t :=
    (hasDerivAt_const _ 1).fun_div (((hasDerivAt_const _ w).fun_div ((hasDerivAt_id' _).const_mul k) (by positivity)).exp.sub_const 1) hne
  rw [hder.deriv]
  ring

/-- The pseudo-temperature minus the energy temperature equals ca co (1/tb − 1/ta)(eo/co − ea/ca) divided by (ca + co)(ca/ta + co/tb). Here eo/co and ea/ca are the temperature deviations of the optical and acoustic groups taken separately. -/
theorem pseudo_temperature_sub_energy_temperature (ca co ta tb ea eo : ℝ) (hca : 0 < ca) (hco : 0 < co) (hta : 0 < ta) (htb : 0 < tb)
    (hea : 0 < ea) (heo : 0 < eo) :
    (ea / ta + eo / tb) / (ca / ta + co / tb) - (ea + eo) / (ca + co) = ca * co * (1 / tb - 1 / ta) * (eo / co - ea / ca) / ((ca + co) * (ca / ta + co / tb)) := by
  field_simp
  ring

end PseudoTemperatureAndEnergyTemperatureIn
